import Mathlib

/-!
# Tunnelling multiplets in the partition function: doublet thermodynamics and threefold spin weights

Tunnelling between equivalent wells splits a molecular level into a multiplet. Thermal equilibrium is assumed, including nuclear-spin modifications; energies are measured from the multiplet's unweighted mean.

For an equally weighted inversion doublet, s > 0 is the splitting and th = kT > 0, with k the Boltzmann constant. Relative to an unsplit doublet, the free energy per molecule is Fd = −th·ln cosh(s/(2·th)).

For a threefold torsional top with splitting Δ, x = Δ/kT > 0. The A level lies at −2Δ/3 and the doubly degenerate E level at Δ/3. Phi3 is their partition function without spin weights, divided by 3. The top's three identical nuclei each have d spin states; the symmetrization postulate gives the weights (d³ + 2d)/3 for A and (d³ − d)/3 for each E state, taken here as given. zt is the partition function with these weights.
-/

open Real

namespace TunnellingMultipletsInThePartitionFunction

/-- Minus the derivative of the doublet's free energy with respect to th, which is the entropy change due to the splitting in units of k, equals ln cosh(s/(2·th)) − (s/(2·th))·tanh(s/(2·th)). -/
theorem doublet_entropy_from_free_energy (s th : ℝ) (hs : 0 < s) (hth : 0 < th) :
    -deriv (fun th ↦ (-th) * log (cosh (s / (2 * th)))) th = log (cosh (s / (2 * th))) - s / (2 * th) * tanh (s / (2 * th)) := by
  have hder : HasDerivAt (fun th ↦ (-th) * log (cosh (s / (2 * th)))) _ th :=
    (hasDerivAt_id' _).fun_neg.fun_mul (((hasDerivAt_const _ s).fun_div ((hasDerivAt_id' _).const_mul 2) (by positivity)).cosh.log (by positivity))
  rw [hder.deriv]
  simp only [Real.sinh_eq, Real.cosh_eq, Real.tanh_eq_sinh_div_cosh]
  field_simp
  ring

/-- The change in internal energy due to the splitting, Fd minus th times the derivative of the free energy with respect to th, equals −(s/2)·tanh(s/(2·th)). -/
theorem doublet_internal_energy_from_free_energy (s th Fd : ℝ) (hs : 0 < s) (hth : 0 < th) (eFd : Fd = (-th) * log (cosh (s / (2 * th)))) :
    Fd - th * deriv (fun th ↦ (-th) * log (cosh (s / (2 * th)))) th = (-s) / 2 * tanh (s / (2 * th)) := by
  subst eFd
  have hder : HasDerivAt (fun th ↦ (-th) * log (cosh (s / (2 * th)))) _ th :=
    (hasDerivAt_id' _).fun_neg.fun_mul (((hasDerivAt_const _ s).fun_div ((hasDerivAt_id' _).const_mul 2) (by positivity)).cosh.log (by positivity))
  rw [hder.deriv]
  simp only [Real.sinh_eq, Real.cosh_eq, Real.tanh_eq_sinh_div_cosh]
  field_simp
  ring

/-- The spin-weighted partition function zt of the A and E levels equals d³·Phi3 plus the term (2d/3)·(exp(2x/3) − exp(−x/3)). -/
theorem threefold_spin_weighted_partition_function_decomposition (x d Phi3 zt : ℝ) (hx : 0 < x) (hd : 0 < d)
    (ePhi3 : Phi3 = (exp (2 * x / 3) + 2 * exp ((-x) / 3)) / 3)
    (ezt : zt = (d ^ 3 + 2 * d) / 3 * exp (2 * x / 3) + 2 * (d ^ 3 - d) / 3 * exp ((-x) / 3)) :
    zt = d ^ 3 * Phi3 + 2 * d / 3 * (exp (2 * x / 3) - exp ((-x) / 3)) := by
  subst ezt ePhi3
  ring

end TunnellingMultipletsInThePartitionFunction
